import Mathlib

/-!
# Extreme spin-flip energies in a parabolic-band ferromagnet

Consider a ferromagnet at zero temperature with parabolic bands ak² − Δ/2 for up (majority) spins and ak² + Δ/2 for down spins. Here a = ħ²/2m, m is the band mass and Δ is the exchange splitting. Both bands are occupied, with Fermi wavenumbers kU (up) and kD (down), and their common Fermi level requires Δ = a(kU² − kD²).

Moving an up electron from wavevector k to a down state displaced by a wavevector of magnitude q changes its energy by Δ + aq² + 2a|k|q cos θ, where θ is the angle between k and the displacement. Over the up-spin Fermi sphere, the extremes E₋ and E₊ occur at |k| = kU, with k antiparallel and parallel to the displacement respectively. The theorems rewrite these two energies algebraically, with a, q, kU and kD positive.
-/

open Real

namespace ExtremeSpinFlipEnergiesInA

/-- With Δ = a(kU² − kD²), the spin-flip energy E₋ = Δ + aq² − 2a·kU·q equals a[(q − kU)² − kD²]. -/
theorem antiparallel_spin_flip_energy_completed_square (a q kU kD : ℝ) (ha : 0 < a) (hq : 0 < q) (hkU : 0 < kU) (hkD : 0 < kD) :
    a * (kU ^ 2 - kD ^ 2) + a * q ^ 2 - 2 * a * kU * q = a * ((q - kU) ^ 2 - kD ^ 2) := by
  ring

/-- With Δ = a(kU² − kD²), the spin-flip energy E₊ = Δ + aq² + 2a·kU·q equals a[(q + kU)² − kD²]. -/
theorem parallel_spin_flip_energy_completed_square (a q kU kD : ℝ) (ha : 0 < a) (hq : 0 < q) (hkU : 0 < kU) (hkD : 0 < kD) :
    a * (kU ^ 2 - kD ^ 2) + a * q ^ 2 + 2 * a * kU * q = a * ((q + kU) ^ 2 - kD ^ 2) := by
  ring

end ExtremeSpinFlipEnergiesInA
